import Mathlib

/-!
# Turning points and double occupancy after an interaction quench in Gutzwiller dynamics

In the time-dependent Gutzwiller approximation, the half-filled Hubbard model is described by a unit pseudospin s, with double occupancy d = (1+s_z)/4 and energy per site E = −U_c·s_x²/8 + U·d. Here U_c is eight times the magnitude of the Fermi-sea energy per site. Starting from the metallic ground state at U_i < U_c, the interaction U jumps to U_f > U_i.

In the theorems, p = U_i/U_c, q = U_f/U_c, X = s_x², and e8 = 8E/U_c, where E is the conserved energy after the quench; e8 = (1−p)(2q−1−p) is a hypothesis. Energy conservation gives d = (X+e8)/(8q). With τ = U_c·t/ħ and t the time, the equations of motion give 16(ds_x/dτ)² = 4q(X+e8) − (X+e8)² − 4q²X. These expressions are taken as given; the theorems are algebraic identities for them. The critical quench is q = (1+p)/2.
-/

open Real

namespace TurningPointsAndDoubleOccupancyAfter

/-- The expression for 16(ds_x/dτ)² after the quench factorizes as (x₀² − X)(X − x₁²), with roots x₀² = 1 − p² and x₁² = 1 − (2q − p)². -/
theorem squared_velocity_factorization (p q X e8 : ℝ) (hp : 0 < p) (hq : 0 < q) (hX : 0 < X)
    (ee8 : e8 = (1 - p) * (2 * q - 1 - p)) :
    4 * q * (X + e8) - (X + e8) ^ 2 - 4 * q ^ 2 * X = (1 - p ^ 2 - X) * (X - 1 + (2 * q - p) ^ 2) := by
  subst ee8
  ring

/-- At X = 1 − (2q − p)², the expression (X + e8)/(8q) for the double occupancy equals ((1 + p)/2 − q)/2, half the difference between the critical quench value and q. -/
theorem double_occupancy_at_second_root (p q e8 : ℝ) (hp : 0 < p) (hq : 0 < q) (ee8 : e8 = (1 - p) * (2 * q - 1 - p)) :
    (1 - (2 * q - p) ^ 2 + e8) / (8 * q) = ((1 + p) / 2 - q) / 2 := by
  subst ee8
  field_simp
  ring

/-- At X = 0, that is s_x = 0, the expression (X + e8)/(8q) for the double occupancy equals (1 − p)(q − (1 + p)/2)/(4q). -/
theorem double_occupancy_at_zero_sx (p q e8 : ℝ) (hp : 0 < p) (hq : 0 < q) (ee8 : e8 = (1 - p) * (2 * q - 1 - p)) :
    e8 / (8 * q) = (1 - p) * (q - (1 + p) / 2) / (4 * q) := by
  subst ee8
  ring

end TurningPointsAndDoubleOccupancyAfter
